import Mathlib

/-!
# A Klein–Gordon particle in a wave with timelike wave vector: Ince and Mathieu parameters and the Volkov approximation

A Klein–Gordon particle (mass ms, momentum components p1, p2, p3, transverse momentum pT, free energy E; ħ=c=1) moves in a transverse potential qA=a(φ) of amplitude b, with phase φ=kap·t and wave vector k=(kap,0,0,0). Its wavefunction is a plane wave of four-momentum p times F(φ), where kap²F″−2isF′+UF=0, s=k·p and U=2p·a−a². U0 is a value of U, yy a value of y=U/(2s), and nu=s/kap².

Linear polarisation along axis 1 gives Ince's equation with parameters bet=4b/kap, nI=2p1/kap−1 and eigenvalue η=4(E²+b²)/kap². Circular polarisation gives Mathieu's equation with λ=4(E²+b²)/kap² and Q=4b·pT/kap².

The slow and fast components of F are coupled with strength y, and their relative phase advances at the rate 2nu+2y; ρ is the ratio of coupling to rate. In the error estimate for the Volkov solution exp(−i∫y dφ), rho is the maximum of |ρ| and x=∫(|ρ′|+|ρy|)dφ/(1−rho) is the Grönwall exponent.
-/

open Real

namespace AKleinGordonParticleInA

/-- On the mass shell E = √(ms² + p1² + p2² + p3²), with positive mass, momentum components, amplitude and frequency, the Ince eigenvalue η equals (nI + 1)² + bet²/4 + 4(ms² + p2² + p3²)/kap². -/
theorem ince_eigenvalue_on_mass_shell (p1 p2 p3 b kap ms bet nI : ℝ) (hp1 : 0 < p1) (hp2 : 0 < p2) (hp3 : 0 < p3) (hb : 0 < b)
    (hkap : 0 < kap) (hms : 0 < ms) (ebet : bet = 4 * b / kap) (enI : nI = 2 * p1 / kap - 1) :
    4 * ((√(ms ^ 2 + p1 ^ 2 + p2 ^ 2 + p3 ^ 2) / kap) ^ 2 + b ^ 2 / kap ^ 2) = (nI + 1) ^ 2 + bet ^ 2 / 4 + 4 * (ms ^ 2 + p2 ^ 2 + p3 ^ 2) / kap ^ 2 := by
  subst enI ebet
  field_simp
  rw [Real.sq_sqrt (by positivity)]
  ring

/-- For positive kap, s and U0, the ratio of the coupling U0/(2s) to the rate of the relative phase equals ε/(4 + 2ε), where ε = kap²·U0/s². -/
theorem coupling_to_phase_rate_ratio (kap s U0 : ℝ) (hkap : 0 < kap) (hs : 0 < s) (hU0 : 0 < U0) :
    U0 / (2 * s) / (2 * (s / kap ^ 2) + 2 * (U0 / (2 * s))) = kap ^ 2 * U0 / s ^ 2 / (4 + 2 * kap ^ 2 * U0 / s ^ 2) := by
  field_simp
  ring

/-- For rho = yy/(2nu + 2yy) with positive nu, yy and x, the three terms rho(1 + rho)eˣ/(1 − rho), (1 + rho)(eˣ − 1) and rho of the Volkov error estimate add up to (1 + rho)eˣ/(1 − rho) − 1. -/
theorem sum_of_three_volkov_error_terms (nu yy x rho : ℝ) (hnu : 0 < nu) (hyy : 0 < yy) (hx : 0 < x) (hne : 1 - rho ≠ 0)
    (erho : rho = yy / (2 * nu + 2 * yy)) :
    rho * (1 + rho) * exp x / (1 - rho) + (1 + rho) * (exp x - 1) + rho = (1 + rho) / (1 - rho) * exp x - 1 := by
  subst erho
  grind

/-- For circular polarisation, with E² = ms² + pT² + p3², the combination λ − 2Q of the Mathieu parameters equals 4[ms² + p3² + (pT − b)²]/kap². -/
theorem mathieu_lambda_sub_two_q_eq_sum_of_squares (p3 b kap pT ms : ℝ) (hp3 : 0 < p3) (hb : 0 < b) (hkap : 0 < kap) (hpT : 0 < pT)
    (hms : 0 < ms) :
    4 * (ms ^ 2 + pT ^ 2 + p3 ^ 2 + b ^ 2) / kap ^ 2 - 8 * b * pT / kap ^ 2 = 4 * (ms ^ 2 + p3 ^ 2 + (pT - b) ^ 2) / kap ^ 2 := by
  ring

end AKleinGordonParticleInA
